import Mathlib

/-!
# Electrothermal feedback in a biased bolometer pixel

A bolometer pixel has constant thermal conductance G to its substrate. Its resistance is R = r0·exp(q·t), where t is the temperature rise above the unbiased state, r0 the unbiased resistance and q = (1/R)·dR/dt the constant, signed temperature coefficient. A source voltage Vb drives it through a series load rl. The circuit follows R instantly, so the Joule power is P = Vb²R/(rl + R)².

For a film such as vanadium oxide, q = −a with a > 0, and u = a·t is the dimensionless self-heating. In the steady state P = G·t, so the pixel's voltage V and current I obey V² = (G·r0/a)·u·exp(−u) and I² = (G/(a·r0))·u·exp(u). With the load ratio r = rl/r0, this balance gives the bias number v = a·Vb²/(G·r0) as v = u·(exp(−u) + 2r + r²·exp(u)). The theorems differentiate these expressions, which are taken as premises.
-/

open Real

namespace ElectrothermalFeedbackInABiasedBolometer

/-- At fixed source voltage and load, the derivative of the Joule power P with respect to the temperature rise t is q·P·(rl − R)/(rl + R), where R = r0·exp(q·t). -/
theorem joule_power_temperature_derivative (Vb r0 t rl q : ℝ) (hVb : 0 < Vb) (hr0 : 0 < r0) (ht : 0 < t) (hrl : 0 < rl) :
    deriv (fun t ↦ Vb ^ 2 * r0 * exp (q * t) / (rl + r0 * exp (q * t)) ^ 2) t = q * Vb ^ 2 * r0 * exp (q * t) / (rl + r0 * exp (q * t)) ^ 2 * (rl - r0 * exp (q * t)) / (rl + r0 * exp (q * t)) := by
  have hder : HasDerivAt (fun t ↦ Vb ^ 2 * r0 * exp (q * t) / (rl + r0 * exp (q * t)) ^ 2) _ t :=
    (((hasDerivAt_id' _).const_mul q).exp.const_mul (Vb ^ 2 * r0)).fun_div (((((hasDerivAt_id' _).const_mul q).exp.const_mul r0).const_add rl).fun_pow 2) (by positivity)
  rw [hder.deriv]
  field_simp
  ring

/-- The derivative of ln(u·exp(−u)) with respect to the self-heating u, divided by that of ln(u·exp(u)), is (1 − u)/(1 + u). This ratio is the slope d ln V/d ln I of the pixel's steady-state voltage–current curve. -/
theorem voltage_current_logarithmic_slope (u : ℝ) (hu : 0 < u) (hne : deriv (fun u ↦ log (u * exp u)) u ≠ 0) :
    deriv (fun u ↦ log (u * exp (-u))) u / deriv (fun u ↦ log (u * exp u)) u = (1 - u) / (1 + u) := by
  have hder1 : HasDerivAt (fun u ↦ log (u * exp (-u))) _ u :=
    ((hasDerivAt_id' _).fun_mul (hasDerivAt_id' _).fun_neg.exp).log (by positivity)
  have hder2 : HasDerivAt (fun u ↦ log (u * exp u)) _ u :=
    ((hasDerivAt_id' _).fun_mul (hasDerivAt_id' _).exp).log (by positivity)
  rw [hder1.deriv, hder2.deriv]
  field_simp
  ring

/-- At fixed load ratio r, the logarithmic slope (u/v)·dv/du of the steady-state bias number v against the self-heating u is 1 + u·(r·exp(u) − 1)/(r·exp(u) + 1). -/
theorem bias_number_logarithmic_slope (u r v : ℝ) (hu : 0 < u) (hr : 0 < r) (ev : v = u * (exp (-u) + 2 * r + r ^ 2 * exp u)) :
    u * deriv (fun u ↦ u * (exp (-u) + 2 * r + r ^ 2 * exp u)) u / v = 1 + u * (r * exp u - 1) / (r * exp u + 1) := by
  subst ev
  have hder : HasDerivAt (fun u ↦ u * (exp (-u) + 2 * r + r ^ 2 * exp u)) _ u :=
    (hasDerivAt_id' _).fun_mul (((hasDerivAt_id' _).fun_neg.exp.add_const (2 * r)).fun_add ((hasDerivAt_id' _).exp.const_mul (r ^ 2)))
  rw [hder.deriv]
  simp only [Real.exp_add, Real.exp_sub, Real.exp_neg]
  field_simp
  ring

end ElectrothermalFeedbackInABiasedBolometer
